import Mathlib

/-!
# Drain current of a thin-film transistor in terms of its end charges

An n-channel thin-film transistor (width W, length L, constant mobility μ) has a thin, undoped, trap-free, gradual channel with nondegenerate electrons, ideal contacts and steady drift-diffusion current.

Q is the electron charge magnitude per area, Cc the gate insulator capacitance per area, ph the thermal voltage kT/q, and vg the gate voltage minus the offset (gate work function − film electron affinity)/q. Qz = q·N_c·t, with effective density of states N_c and film thickness t.

The film potential is ψ = vg − Q/Cc and the channel (quasi-Fermi) voltage is V = ψ − ph·ln(Q/Qz). With x running from source to drain, the drain current is μW(Q·dψ/dx − ph·dQ/dx), which integrates to μ(W/L)[(Q_S² − Q_D²)/(2Cc) + ph·(Q_S − Q_D)].

The variables ua and ub are the source and drain charges Q_S and Q_D divided by Cc·ph. The current scale is I₀ = μ·Cc·ph²·W/L.
-/

open Real

namespace DrainCurrentOfAThinFilm

/-- For the film potential ψ = vg − Q/Cc, the drift-diffusion combination Q·dψ/dQ − ph, which multiplies μW·dQ/dx in the local current, equals −(Q/Cc + ph). -/
theorem drift_diffusion_coefficient_of_charge_gradient (Q Cc ph vg : ℝ) (hQ : 0 < Q) (hCc : 0 < Cc) (hph : 0 < ph) :
    Q * deriv (fun Q ↦ vg - Q / Cc) Q - ph = -(Q / Cc + ph) := by
  have hder : HasDerivAt (fun Q ↦ vg - Q / Cc) _ Q :=
    ((hasDerivAt_id' _).div_const Cc).const_sub vg
  rw [hder.deriv]
  ring

/-- For the channel voltage V = vg − Q/Cc − ph·ln(Q/Qz), the product Q·dV/dQ equals −(Q/Cc + ph), the same coefficient that drift and diffusion give together. -/
theorem charge_mul_channel_voltage_deriv_eq_drift_diffusion_coefficient (Q Qz Cc ph vg : ℝ) (hQ : 0 < Q) (hQz : 0 < Qz) (hCc : 0 < Cc) (hph : 0 < ph) :
    Q * deriv (fun Q ↦ vg - Q / Cc - ph * log (Q / Qz)) Q = -(Q / Cc + ph) := by
  have hder : HasDerivAt (fun Q ↦ vg - Q / Cc - ph * log (Q / Qz)) _ Q :=
    (((hasDerivAt_id' _).div_const Cc).const_sub vg).fun_sub ((((hasDerivAt_id' _).div_const Qz).log (by positivity)).const_mul ph)
  rw [hder.deriv]
  field_simp
  ring

/-- With end charges Q_S = Cc·ph·ua and Q_D = Cc·ph·ub, the sum of the drift term (Q_S² − Q_D²)/(2Cc) and the diffusion term ph·(Q_S − Q_D) factors as Cc·ph²·(ua − ub)·(1 + (ua + ub)/2). -/
theorem drain_current_factors_in_normalized_end_charges (Cc ph ua ub : ℝ) (hCc : 0 < Cc) (hph : 0 < ph) (hua : 0 < ua) (hub : 0 < ub) :
    ((Cc * ph * ua) ^ 2 - (Cc * ph * ub) ^ 2) / (2 * Cc) + ph * (Cc * ph * ua - Cc * ph * ub) = Cc * ph ^ 2 * (ua - ub) * (1 + (ua + ub) / 2) := by
  field_simp
  ring

/-- In units of I₀, the saturation current ua²/2 + ua exceeds the drain current (ua − ub)·(1 + (ua + ub)/2) by ub²/2 + ub, which depends only on the normalized drain charge. -/
theorem saturation_current_minus_drain_current (ua ub : ℝ) (hua : 0 < ua) (hub : 0 < ub) :
    ua ^ 2 / 2 + ua - (ua - ub) * (1 + (ua + ub) / 2) = ub ^ 2 / 2 + ub := by
  ring

end DrainCurrentOfAThinFilm
